import Mathlib

/-!
# Response of dopant ionisation to the potential in a semiconductor

In a semiconductor in thermal equilibrium, acceptors and donors change their charge state with the local electrostatic potential φ, which is zero in the neutral bulk. Each dopant is either neutral or singly ionised, and its level shifts rigidly with the potential while the Fermi level E_F stays constant. The variable u = qφ/(kT) is the reduced potential, with elementary charge q > 0, Boltzmann constant k and temperature T. The positive constant g is the ratio of neutral to ionised dopants at u = 0: g_A·exp((E_A − E_F)/(kT)) for acceptors and g_D·exp((E_F − E_D)/(kT)) for donors, where g_A and g_D are the degeneracy factors and E_A and E_D the bulk dopant levels. The ionised fraction is then 1/(1 + g·exp(−u)) for acceptors and 1/(1 + g·exp(u)) for donors.
-/

open Real

namespace ResponseOfDopantIonisationToThe

/-- The derivative of the ionised acceptor fraction with respect to the reduced potential u equals the ionised fraction times the neutral fraction. -/
theorem deriv_ionised_acceptor_fraction (g u : ℝ) (hg : 0 < g) :
    deriv (fun u ↦ 1 / (1 + g * exp (-u))) u = 1 / (1 + g * exp (-u)) * (1 - 1 / (1 + g * exp (-u))) := by
  have hder : HasDerivAt (fun u ↦ 1 / (1 + g * exp (-u))) _ u :=
    (hasDerivAt_const _ 1).fun_div (((hasDerivAt_id' _).fun_neg.exp.const_mul g).const_add 1) (by positivity)
  rw [hder.deriv]
  field_simp
  ring

/-- The negative derivative of the ionised donor fraction with respect to the reduced potential u equals the ionised fraction times the neutral fraction. -/
theorem neg_deriv_ionised_donor_fraction (g u : ℝ) (hg : 0 < g) :
    -deriv (fun u ↦ 1 / (1 + g * exp u)) u = 1 / (1 + g * exp u) * (1 - 1 / (1 + g * exp u)) := by
  have hder : HasDerivAt (fun u ↦ 1 / (1 + g * exp u)) _ u :=
    (hasDerivAt_const _ 1).fun_div (((hasDerivAt_id' _).exp.const_mul g).const_add 1) (by positivity)
  rw [hder.deriv]
  field_simp
  ring

end ResponseOfDopantIonisationToThe
